import Mathlib

/-!
# Fano reflectance of a lossless guided-mode resonance

Light falls at normal incidence on a lossless, up-down symmetric, zero-order grating with one guided mode of frequency ω₀, whose amplitude decays at rate g. The background reflection and transmission amplitudes are taken as constant near the resonance, and q is the ratio of their magnitudes, reflection over transmission. The detuning is x = (ω − ω₀)/g, where ω is the frequency of the light, and Rq is the reflectance. The case treated is the one with the reflectance peak below ω₀: Rq is 1 at x = −q and 0 at x = 1/q. The variable y is g/ω₀, which equals 1/(2Q) for quality factor Q. A vacuum wavelength divided by that of the mode is then 1/(1 + xy), which gives 1/(1 − qy) at the peak and 1/(1 + y/q) at the zero.
-/

open Real

namespace FanoReflectanceOfALosslessGuided

/-- The reflectance is one half plus a part even in the detuning and a part odd in it. The even part is proportional to the background transmittance minus the background reflectance, (1 − q²)/(1 + q²). -/
theorem reflectance_eq_half_add_even_and_odd_parts (x q Rq : ℝ) (hq : 0 < q) (hne : (1 + q ^ 2) * (1 + x ^ 2) ≠ 0)
    (hne1 : 2 * (1 + x ^ 2) ≠ 0) (eRq : Rq = (q * x - 1) ^ 2 / ((1 + q ^ 2) * (1 + x ^ 2))) :
    Rq = 1 / 2 + ((1 - q ^ 2) / (1 + q ^ 2) * (1 - x ^ 2) - 4 * q / (1 + q ^ 2) * x) / (2 * (1 + x ^ 2)) := by
  subst eRq
  field_simp
  ring

/-- The peak wavelength minus the wavelength of zero reflectance, in units of the mode wavelength, has the derivative q + 1/q with respect to y = 1/(2Q) at y = 0. -/
theorem deriv_peak_sub_zero_wavelength_at_zero_decay (q : ℝ) (hq : 0 < q) (hne : 1 - q * 0 ≠ 0) (hne1 : 1 + 0 / q ≠ 0) :
    deriv (fun y ↦ 1 / (1 - q * y) - 1 / (1 + y / q)) 0 = q + 1 / q := by
  have hder : HasDerivAt (fun y ↦ 1 / (1 - q * y) - 1 / (1 + y / q)) _ 0 :=
    ((hasDerivAt_const _ 1).fun_div (((hasDerivAt_id' _).const_mul q).const_sub 1) (by positivity)).fun_sub ((hasDerivAt_const _ 1).fun_div (((hasDerivAt_id' _).div_const q).const_add 1) (by positivity))
  rw [hder.deriv]
  ring

end FanoReflectanceOfALosslessGuided
